import Mathlib

/-!
# Barriers for twin and matrix islands on a crystal facet

Islands nucleate on a (111) facet of a diamond-structure crystal in its melt, at undercooling w below the melting temperature wm; th is kT. An island is a one-layer disc of radius r with step free energy b per length. It either continues the crystal (matrix) or is a twin, whose boundary costs t per area. Freezing a layer gains d per area, proportional to w; d = t at the threshold undercooling wc. The formation free energy is Gr = 2πrb − πr²u, with net driving force u = d (matrix) or u = d−t (twin). For u > 0 its maximum is the barrier. Assuming equal prefactors, the twin-to-matrix nucleation rate ratio is R = exp(−(barrier difference)/th) for d > t; Xs is proportional to −ln R. A twin j layers thick has edge energy jb and driving force jd−t.
-/

open Real

namespace BarriersForTwinAndMatrixIslands

/-- For a positive net driving force u, the free energy of an island equals πb²/u − πu(r − b/u)². -/
theorem island_free_energy_completed_square (r b u Gr : ℝ) (hr : 0 < r) (hb : 0 < b) (hu : 0 < u)
    (eGr : Gr = 2 * π * r * b - π * r ^ 2 * u) :
    Gr = π * b ^ 2 / u - π * u * (r - b / u) ^ 2 := by
  subst eGr
  field_simp
  ring

/-- For u > 0, the free energy of an island at the critical radius b/u equals the barrier πb²/u. -/
theorem free_energy_at_critical_radius (b u : ℝ) (hb : 0 < b) (hu : 0 < u) :
    2 * π * (b / u) * b - π * (b / u) ^ 2 * u = π * b ^ 2 / u := by
  field_simp
  ring

/-- For u > 0, the derivative of the island's free energy with respect to its radius is 2πb − 2πru. -/
theorem island_free_energy_slope (r b u : ℝ) (hr : 0 < r) (hb : 0 < b) (hu : 0 < u) :
    deriv (fun r ↦ 2 * π * r * b - π * r ^ 2 * u) r = 2 * π * b - 2 * π * r * u := by
  have hder : HasDerivAt (fun r ↦ 2 * π * r * b - π * r ^ 2 * u) _ r :=
    (((hasDerivAt_id' _).const_mul (2 * π)).mul_const b).fun_sub ((((hasDerivAt_id' _).fun_pow 2).const_mul π).mul_const u)
  rw [hder.deriv]
  ring

/-- Let u > 0 be the twin's net driving force, so that the matrix's is u + t. The twin's free energy at its critical radius b/u, boundary included, exceeds the matrix island's at its critical radius b/(u + t) by πb²t/((u + t)u). -/
theorem twin_minus_matrix_barrier (b u t : ℝ) (hb : 0 < b) (hu : 0 < u) (ht : 0 < t) :
    2 * π * (b / u) * b - π * (b / u) ^ 2 * (u + t) + π * (b / u) ^ 2 * t - (2 * π * (b / (u + t)) * b - π * (b / (u + t)) ^ 2 * (u + t)) = π * b ^ 2 * t / ((u + t) * u) := by
  field_simp
  ring

/-- The expression πb²(1/(d − t) − 1/d) equals πt times the product of b/d and b/(d − t). For d > t these are the barrier difference and the critical radii of matrix and twin. -/
theorem barrier_difference_as_product_of_critical_radii (b t d : ℝ) (hb : 0 < b) (ht : 0 < t) (hd : 0 < d) (hne : d - t ≠ 0) :
    π * b ^ 2 * (1 / (d - t) - 1 / d) = π * (b / d) * (b / (d - t)) * t := by
  field_simp
  ring

/-- The derivative of the barrier difference with respect to the twin boundary energy t, taken at t = 0, equals the area π(b/d)² of the critical matrix island. -/
theorem barrier_difference_slope_at_zero_twin_energy (b d : ℝ) (hb : 0 < b) (hd : 0 < d) (hne : d * (d - 0) ≠ 0) :
    deriv (fun t ↦ π * b ^ 2 * t / (d * (d - t))) 0 = π * (b / d) ^ 2 := by
  have hder : HasDerivAt (fun t ↦ π * b ^ 2 * t / (d * (d - t))) _ 0 :=
    ((hasDerivAt_id' _).const_mul (π * b ^ 2)).fun_div (((hasDerivAt_id' _).const_sub d).const_mul d) (by positivity)
  rw [hder.deriv]
  grind

/-- The barrier difference divided by the thermal energy, πb²t/(th·d(d − t)), equals Bx/(1 − x), where B = πb²/(th·d) is the reduced matrix barrier and x = t/d is the reduced twin energy. -/
theorem barrier_difference_in_reduced_variables (b t d th : ℝ) (hb : 0 < b) (ht : 0 < t) (hd : 0 < d) (hth : 0 < th)
    (hne : th * d * (d - t) ≠ 0) (hne1 : 1 - t / d ≠ 0) :
    π * b ^ 2 * t / (th * d * (d - t)) = π * b ^ 2 / (th * d) * (t / d) / (1 - t / d) := by
  field_simp

/-- For Xs = 1/((wm − w)w(w − wc)), the derivative with respect to the undercooling w, divided by Xs, equals 1/(wm − w) − 1/w − 1/(w − wc). -/
theorem log_derivative_of_rate_ratio_exponent (w wc wm Xs : ℝ) (hw : 0 < w) (hwc : 0 < wc) (hwm : 0 < wm)
    (hne : (wm - w) * w * (w - wc) ≠ 0) (hne1 : Xs ≠ 0) (hne2 : wm - w ≠ 0)
    (hne3 : w - wc ≠ 0) (eXs : Xs = 1 / ((wm - w) * w * (w - wc))) :
    deriv (fun w ↦ 1 / ((wm - w) * w * (w - wc))) w / Xs = 1 / (wm - w) - 1 / w - 1 / (w - wc) := by
  subst eXs
  have hder : HasDerivAt (fun w ↦ 1 / ((wm - w) * w * (w - wc))) _ w :=
    (hasDerivAt_const _ 1).fun_div ((((hasDerivAt_id' _).const_sub wm).fun_mul (hasDerivAt_id' _)).fun_mul ((hasDerivAt_id' _).sub_const wc)) hne
  rw [hder.deriv]
  field_simp
  ring

/-- The free energy of a twin j layers thick at the radius jb/(jd − t) equals πj²b²/(jd − t). For jd > t these are its critical radius and its barrier. -/
theorem thick_twin_free_energy_at_critical_radius (b t d j : ℝ) (hb : 0 < b) (ht : 0 < t) (hd : 0 < d) (hj : 0 < j) (hne : j * d - t ≠ 0) :
    2 * π * (j * b / (j * d - t)) * j * b - π * (j * b / (j * d - t)) ^ 2 * (j * d - t) = π * j ^ 2 * b ^ 2 / (j * d - t) := by
  field_simp
  ring

/-- The barrier expression for a twin of j layers minus that for a single-layer twin equals πb²(j − 1)(jd − (j + 1)t)/((jd − t)(d − t)). -/
theorem thick_minus_single_layer_twin_barrier (b t d j : ℝ) (hb : 0 < b) (ht : 0 < t) (hd : 0 < d) (hj : 0 < j) (hne : j * d - t ≠ 0)
    (hne1 : d - t ≠ 0) (hne2 : (j * d - t) * (d - t) ≠ 0) :
    π * j ^ 2 * b ^ 2 / (j * d - t) - π * b ^ 2 / (d - t) = π * b ^ 2 * (j - 1) * (j * d - (j + 1) * t) / ((j * d - t) * (d - t)) := by
  field_simp
  ring

/-- The barrier expression for a twin of j layers minus the thickness-independent value 4πb²t/d² equals πb²(jd − 2t)²/(d²(jd − t)). -/
theorem thick_twin_barrier_offset_identity (b t d j : ℝ) (hb : 0 < b) (ht : 0 < t) (hd : 0 < d) (hj : 0 < j) (hne : j * d - t ≠ 0)
    (hne1 : d ^ 2 * (j * d - t) ≠ 0) :
    π * j ^ 2 * b ^ 2 / (j * d - t) - 4 * π * b ^ 2 * t / d ^ 2 = π * b ^ 2 * (j * d - 2 * t) ^ 2 / (d ^ 2 * (j * d - t)) := by
  field_simp
  ring

end BarriersForTwinAndMatrixIslands
